import Mathlib

/-!
# Thomas–Fermi screening of remote charges and dipoles above a two-dimensional electron gas

A degenerate two-dimensional electron gas scatters off charges or dipoles in a plane at distance d, in a uniform dielectric. In static Thomas–Fermi screening, the bare potential energy U and the screened one V at wave number q satisfy V = U − (q_s/q)V, where q_s is the screening wave number. Apart from a common factor, U is 1/q and V is 1/(q + q_s). In the first Born approximation, the momentum relaxation rate is an integral over u = qd whose integrand contains the screening factor 1/(1 + pu)², with p = 1/(q_s d) small for strong screening.

In the first theorem, x is q and y is q_s. In the second, x is u and the differentiation variable t is p. All quantities are real.
-/

open Real

namespace ThomasFermiScreeningOfRemoteCharges

/-- For positive wave number x and screening wave number y, the screened form 1/(x + y) equals the bare form 1/x minus y/x times the screened form. -/
theorem screened_potential_solves_thomas_fermi_equation (x y : ℝ) (hx : 0 < x) (hy : 0 < y) :
    1 / (x + y) = 1 / x - y / x / (x + y) := by
  field_simp
  ring

/-- For a positive dimensionless wave number x, the derivative of the screening factor 1/(1 + xt)² with respect to the screening parameter t is −2x at t = 0. -/
theorem screening_factor_first_order_coefficient (x : ℝ) (hx : 0 < x) (hne : (1 + x * 0) ^ 2 ≠ 0) :
    deriv (fun t ↦ 1 / (1 + x * t) ^ 2) 0 = (-2) * x := by
  have hder : HasDerivAt (fun t ↦ 1 / (1 + x * t) ^ 2) _ 0 :=
    (hasDerivAt_const _ 1).fun_div ((((hasDerivAt_id' _).const_mul x).const_add 1).fun_pow 2) (by positivity)
  rw [hder.deriv]
  ring

end ThomasFermiScreeningOfRemoteCharges
